import Mathlib

/-!
# Stretching and bending of crystal sheets and bilayers

Crystal sheets are stretched or bent, with energies quadratic in strains, turning angles or slip. An orthotropic sheet without shear has the energy per area c11·εx²/2 + c22·εy²/2 + c12·εx·εy, where εx = ex. A one-atom-thick sheet consists of independent parallel rows a distance bl apart, with neighbouring atoms al apart in each row. An atom where the row turns by θ carries the energy Kb·θ²/2. A closed row has nr atoms; w1 to w5 are small out-of-plane displacements of successive atoms in a flat row. Two layers at fixed spacing ds bend with slope th·sin(qx). Each has in-plane stiffness Cs at blocked lateral strain, and slip s costs gs·s²/2 per area. The upper and lower layers move in-plane by ±vmin·sin(qx); addq is the rigidity added to the layers' own.
-/

open Real

namespace StretchingAndBendingOfCrystalSheets

/-- When the lateral strain is −c12·ex/c22, the stretching energy per area is Y·ex²/2 with the stiffness Y = c11·(1 − (c12/c22)·(c12/c11)). -/
theorem stretching_energy_at_free_lateral_strain (c11 c22 c12 ex : ℝ) (hc11 : 0 < c11) (hc22 : 0 < c22) (hc12 : 0 < c12) (hex : 0 < ex) :
    c11 * ex ^ 2 / 2 + c22 * ((-c12) * ex / c22) ^ 2 / 2 + c12 * ex * ((-c12) * ex / c22) = c11 * (1 - c12 / c22 * (c12 / c11)) * ex ^ 2 / 2 := by
  field_simp
  ring

/-- For rows closed into regular polygons, the turning energy per area equals D/(2R²), with the rigidity D = Kb·al/bl and the radius R = nr·al/(2π) set by the perimeter. -/
theorem polygon_tube_energy_per_area_eq_rigidity_form (Kb al bl nr : ℝ) (hKb : 0 < Kb) (hal : 0 < al) (hbl : 0 < bl) (hnr : 0 < nr) :
    nr * (Kb / 2) * (2 * π / nr) ^ 2 / (nr * al * bl) = Kb * al / bl / (2 * (nr * al / (2 * π)) ^ 2) := by
  field_simp

/-- The derivative of the energy of the three turning angles that involve w3, taken with respect to w3, is Kb/al² times the fourth difference w1 − 4·w2 + 6·w3 − 4·w4 + w5. -/
theorem deriv_angle_energy_eq_fourth_difference (Kb al w1 w2 w3 w4 w5 : ℝ) (hKb : 0 < Kb) (hal : 0 < al) :
    deriv (fun w3 ↦ Kb / 2 * ((w3 - 2 * w2 + w1) ^ 2 + (w4 - 2 * w3 + w2) ^ 2 + (w5 - 2 * w4 + w3) ^ 2) / al ^ 2) w3 = Kb / al ^ 2 * (w1 - 4 * w2 + 6 * w3 - 4 * w4 + w5) := by
  have hder : HasDerivAt (fun w3 ↦ Kb / 2 * ((w3 - 2 * w2 + w1) ^ 2 + (w4 - 2 * w3 + w2) ^ 2 + (w5 - 2 * w4 + w3) ^ 2) / al ^ 2) _ w3 :=
    (((((((hasDerivAt_id' _).sub_const (2 * w2)).add_const w1).fun_pow 2).fun_add (((((hasDerivAt_id' _).const_mul 2).const_sub w4).add_const w2).fun_pow 2)).fun_add (((hasDerivAt_id' _).const_add (w5 - 2 * w4)).fun_pow 2)).const_mul (Kb / 2)).div_const (al ^ 2)
  rw [hder.deriv]
  ring

/-- The in-plane displacement amplitude vmin = −ds·th/(2 + Cs·q²/gs) satisfies the balance condition between stretching of the layers and slip between them. -/
theorem bilayer_amplitude_balances_stretching_and_slip (q Cs gs ds th vmin : ℝ) (hq : 0 < q) (hCs : 0 < Cs) (hgs : 0 < gs) (hds : 0 < ds)
    (hth : 0 < th) (evmin : vmin = (-ds) * th / (2 + Cs * q ^ 2 / gs)) :
    2 * Cs * q ^ 2 * vmin = (-2) * gs * (2 * vmin + ds * th) := by
  subst evmin
  field_simp
  ring

/-- At the displacement amplitude vmin, twice the mean stretching and slip energy per area equals addq·q²·th²/2, where addq = ds²/(2/Cs + q²/gs). -/
theorem bilayer_stretching_and_slip_terms_eq_added_rigidity_term (q Cs gs ds th addq vmin : ℝ) (hq : 0 < q) (hCs : 0 < Cs) (hgs : 0 < gs) (hds : 0 < ds)
    (hth : 0 < th) (eaddq : addq = ds ^ 2 / (2 / Cs + q ^ 2 / gs))
    (evmin : vmin = (-ds) * th / (2 + Cs * q ^ 2 / gs)) :
    Cs * q ^ 2 * vmin ^ 2 + gs / 2 * (2 * vmin + ds * th) ^ 2 = addq * q ^ 2 * th ^ 2 / 2 := by
  subst evmin eaddq
  field_simp
  ring

end StretchingAndBendingOfCrystalSheets
